import Mathlib

/-!
# Plastic work and elastic energy of a laterally held metal layer in one pull and release

A cubic metal layer has a body diagonal of the cube along its normal, and its in-plane strain is held fixed. The normal stress rises from zero to the peak T and returns to zero. The layer yields without hardening when normal and in-plane stress differ by the yield stress Ys, and plastic flow keeps the volume.

Ks is the bulk modulus, ms the shear modulus C₄₄, and Ms = Ks + 4·ms/3 the elastic normal stiffness at fixed in-plane strain. s0 is the initial in-plane stress, tension positive. sys is the normal stress at first yield, and srs the drop in normal stress from the peak at which reverse flow starts.

Per volume, wp1s is the plastic work and wr1s the final minus the initial elastic energy if the layer yields during the rise alone; wp2s and wr2s are the same quantities if it also yields during release. The formulas for these four are premises.
-/

open Real

namespace PlasticWorkAndElasticEnergyOf

/-- For a layer under initial in-plane tension that yields during the rise alone, the plastic work and the change in elastic energy add up to 2·ms/(3·Ks·Ms) · (T² − sys²). -/
theorem plastic_work_add_elastic_change_of_yield_on_rise (Ks ms Ys s0 T Ms sys wp1s wr1s : ℝ) (hKs : 0 < Ks) (hms : 0 < ms) (hYs : 0 < Ys)
    (hs0 : 0 < s0) (hT : 0 < T) (eMs : Ms = Ks + 4 * ms / 3)
    (esys : sys = Ms * (Ys + s0) / (2 * ms)) (ewp1s : wp1s = 2 * Ys / (3 * Ks) * (T - sys))
    (ewr1s : wr1s = Ms / (6 * Ks * ms) * ((2 * ms * T / Ms - Ys) ^ 2 - s0 ^ 2)) :
    wp1s + wr1s = 2 * ms / (3 * Ks * Ms) * (T ^ 2 - sys ^ 2) := by
  subst ewr1s ewp1s esys eMs
  field_simp
  ring

/-- If the initial in-plane stress is −Ys, the peak normal stress is Ms·Ys/(2·ms) and the layer yields during the rise alone, the change in elastic energy is minus half the plastic work. -/
theorem elastic_change_eq_neg_half_plastic_work (Ks ms Ys Ms : ℝ) (hKs : 0 < Ks) (hms : 0 < ms) (hYs : 0 < Ys)
    (eMs : Ms = Ks + 4 * ms / 3) :
    (Ks + 4 * ms / 3) / (6 * Ks * ms) * ((2 * ms * (Ms * Ys / (2 * ms)) / (Ks + 4 * ms / 3) - Ys) ^ 2 - (-Ys) ^ 2) = (-(2 * Ys / (3 * Ks) * (Ms * Ys / (2 * ms) - (Ks + 4 * ms / 3) * (Ys + (-Ys)) / (2 * ms)))) / 2 := by
  subst eMs
  field_simp
  ring

/-- For a layer under initial in-plane tension that yields during both rise and release, the plastic work and the change in elastic energy add up to 2·ms/(3·Ks·Ms) · (2·T·srs − srs² − sys²). -/
theorem plastic_work_add_elastic_change_of_yield_both_ways (Ks ms Ys s0 T Ms srs sys wp2s wr2s : ℝ) (hKs : 0 < Ks) (hms : 0 < ms) (hYs : 0 < Ys)
    (hs0 : 0 < s0) (hT : 0 < T) (eMs : Ms = Ks + 4 * ms / 3) (esrs : srs = Ms * Ys / ms)
    (esys : sys = Ms * (Ys + s0) / (2 * ms))
    (ewp2s : wp2s = 2 * Ys / (3 * Ks) * (T - sys + (T - srs)))
    (ewr2s : wr2s = Ms / (6 * Ks * ms) * (Ys ^ 2 - s0 ^ 2)) :
    wp2s + wr2s = 2 * ms / (3 * Ks * Ms) * (2 * T * srs - srs ^ 2 - sys ^ 2) := by
  subst ewr2s ewp2s esys esrs eMs
  field_simp
  ring

end PlasticWorkAndElasticEnergyOf
